import Mathlib

/-!
# Coherency strain energy of a composition wave in cubic GaₓIn₁₋ₓAs

In a cubic, linearly elastic GaₓIn₁₋ₓAs crystal, the composition varies along one direction while the lattice planes stay continuous. S11, S12 and S44 are the elastic stiffness constants C₁₁, C₁₂ and C₄₄. For a wave along [001], q is the elastic strain along each of the two in-plane axes, and the normal stress along the wave is zero.

y is the local Ga fraction of the group-III sites, y0 its mean, and Es·(y − y0)² the strain energy per mole of formula units.

For a general strain, e1, e2, e3 are the normal strains, tr3 is their sum, s12, s13, s23 are the tensor shear strains, and shear2 is the sum of their squares. Wc is the elastic energy per volume of the cubic crystal, and Wi that of an isotropic solid with bulk modulus Kb and shear modulus Cp.
-/

open Real

namespace CoherencyStrainEnergyOfAComposition

/-- With in-plane strains q, no shear, and the strain −2·S12·q/S11 along the wave, the elastic energy per volume is (S11 + S12 − 2·S12²/S11)·q². -/
theorem strain_energy_at_zero_normal_stress (S11 S12 q : ℝ) (hS11 : 0 < S11) (hS12 : 0 < S12) (hq : 0 < q) :
    S11 * (2 * q ^ 2 + ((-2) * S12 * q / S11) ^ 2) / 2 + S12 * (q ^ 2 + 2 * q * ((-2) * S12 * q / S11)) = (S11 + S12 - 2 * S12 ^ 2 / S11) * q ^ 2 := by
  field_simp
  ring

/-- The elastic modulus S11 + S12 − 2·S12²/S11 for a wave along [001] equals (S11 − S12)(S11 + 2·S12)/S11. -/
theorem elastic_modulus_001_factorization (S11 S12 : ℝ) (hS11 : 0 < S11) (hS12 : 0 < S12) :
    S11 + S12 - 2 * S12 ^ 2 / S11 = (S11 - S12) * (S11 + 2 * S12) / S11 := by
  field_simp
  ring

/-- The molar strain energy Es·(y − y0)² is the sum of a regular-solution term −Es·y·(1 − y), a term linear in the composition y, and a term independent of y. -/
theorem molar_strain_energy_as_regular_solution_term (y y0 Es : ℝ) (hy : 0 < y) (hy0 : 0 < y0) (hEs : 0 < Es) :
    Es * (y - y0) ^ 2 = (-Es) * y * (1 - y) + Es * (1 - 2 * y0) * y + Es * y0 ^ 2 := by
  ring

/-- At the same strain, the elastic energies per volume of the cubic crystal and of the isotropic solid with Kb = (S11 + 2·S12)/3 and Cp = (S11 − S12)/2 differ only by the shear term 2·(S44 − Cp)·shear2. -/
theorem cubic_minus_isotropic_strain_energy (S11 S12 S44 e1 e2 e3 s12 s13 s23 Cp shear2 Wc Kb tr3 Wi : ℝ) (hS11 : 0 < S11)
    (hS12 : 0 < S12) (hS44 : 0 < S44) (he1 : 0 < e1) (he2 : 0 < e2) (he3 : 0 < e3)
    (hs12 : 0 < s12) (hs13 : 0 < s13) (hs23 : 0 < s23) (eCp : Cp = (S11 - S12) / 2)
    (eshear2 : shear2 = s12 ^ 2 + s13 ^ 2 + s23 ^ 2)
    (eWc : Wc = S11 * (e1 ^ 2 + e2 ^ 2 + e3 ^ 2) / 2 + S12 * (e1 * e2 + e2 * e3 + e3 * e1) + 2 * S44 * shear2)
    (eKb : Kb = (S11 + 2 * S12) / 3) (etr3 : tr3 = e1 + e2 + e3)
    (eWi : Wi = Kb * tr3 ^ 2 / 2 + Cp * (e1 ^ 2 + e2 ^ 2 + e3 ^ 2 + 2 * shear2 - tr3 ^ 2 / 3)) :
    Wc - Wi = 2 * (S44 - Cp) * shear2 := by
  subst eWi etr3 eKb eWc eshear2 eCp
  ring

end CoherencyStrainEnergyOfAComposition
